import Mathlib

/-!
# GaN growth enhancement in the openings of a fine SiN mask

GaN grows in the openings of a flat, inert, periodic SiN mask. One dilute species diffuses steadily, with diffusivity Ds, through a stagnant gas layer of thickness ds. Its density is fixed at the height z = ds, and open GaN at z = 0 consumes it with the first-order rate constant k.

Gs is the length of a nonzero reciprocal lattice vector of the mask. js is the corresponding Fourier coefficient, taken real and positive, of the flux density towards the wafer. fs is the open area fraction, and As = k·ds/Ds is the Damköhler number. Es is the enhancement: the growth rate in the openings divided by that on an unmasked wafer. For periods much smaller than ds and Ds/k, Es = (1 + As)/(1 + fs·As), which is taken as given. Derivatives are with respect to z or Es.
-/

open Real

namespace GanGrowthEnhancementInTheOpenings

/-- For the Fourier mode of the density with the height profile −js·sinh(Gs·(ds − z))/(Ds·Gs·cosh(Gs·ds)), Ds times the z-derivative at the surface z = 0 equals the flux coefficient js. -/
theorem density_mode_delivers_surface_flux_coefficient (Gs ds Ds js : ℝ) (hGs : 0 < Gs) (hds : 0 < ds) (hDs : 0 < Ds) (hjs : 0 < js) :
    Ds * deriv (fun z ↦ (-js) * sinh (Gs * (ds - z)) / (Ds * Gs * cosh (Gs * ds))) 0 = js := by
  have hder : HasDerivAt (fun z ↦ (-js) * sinh (Gs * (ds - z)) / (Ds * Gs * cosh (Gs * ds))) _ 0 :=
    ((((hasDerivAt_id' _).const_sub ds).const_mul Gs).sinh.const_mul (-js)).div_const (Ds * Gs * cosh (Gs * ds))
  rw [hder.deriv]
  field_simp
  ring

/-- The open fraction times the fine-mask enhancement (1 + As)/(1 + fs·As) equals 1 − (1 − fs)/(1 + fs·As). That is, the relative shortfall of the enhancement from 1/fs is (1 − fs)/(1 + fs·As). -/
theorem open_fraction_times_enhancement_eq_one_sub_shortfall (As fs : ℝ) (hAs : 0 < As) (hfs : 0 < fs) :
    fs * (1 + As) / (1 + fs * As) = 1 - (1 - fs) / (1 + fs * As) := by
  field_simp
  ring

/-- For Es ≠ 1 and fs·Es ≠ 1, the Damköhler number inferred from the enhancement, As = (Es − 1)/(1 − fs·Es), has the logarithmic derivative (Es/As)·dAs/dEs = Es·(1 − fs)/((Es − 1)·(1 − fs·Es)) at fixed fs. -/
theorem log_derivative_of_damkohler_number_wrt_enhancement (Es fs : ℝ) (hEs : 0 < Es) (hfs : 0 < fs) (hne : Es - 1 ≠ 0) (hne1 : 1 - fs * Es ≠ 0)
    (hne2 : (Es - 1) * (1 - fs * Es) ≠ 0) :
    Es * deriv (fun Es ↦ (Es - 1) / (1 - fs * Es)) Es * (1 - fs * Es) / (Es - 1) = Es * (1 - fs) / ((Es - 1) * (1 - fs * Es)) := by
  have hder : HasDerivAt (fun Es ↦ (Es - 1) / (1 - fs * Es)) _ Es :=
    ((hasDerivAt_id' _).sub_const 1).fun_div (((hasDerivAt_id' _).const_mul fs).const_sub 1) hne1
  rw [hder.deriv]
  field_simp
  ring

end GanGrowthEnhancementInTheOpenings
